import Mathlib

/-!
# Particle insertion and deletion: a two-site model and hard spheres

Widom's method obtains the excess chemical potential from the average of exp(−βψ), where β = 1/kT and ψ is an inserted particle's energy. Particle deletion instead averages exp(βψ) with that particle present.

In a two-site model, a pair has finite energy u on the same site and w on different sites, with Boltzmann factors a = exp(−βu) and b = exp(−βw). The shared site has probability a/(a+b) and exp(βψ) = 1/a; the deletion average is 2/(a+b).

For hard spheres of diameter d at number density ρ, x = πρd³/6 is the packing fraction, so ρ = 6x/(πd³). The second virial coefficient is B₂ = 2πd³/3, and β times the excess chemical potential is 2B₂ρ to first order in density. The dense fluid is modelled by the Carnahan–Starling compressibility factor Z = (1+x+x²−x³)/(1−x)³. Integrating (Z−1)/x over packing fraction gives the excess free energy per particle in units of kT.
-/

open Real

namespace ParticleInsertionAndDeletionATwo

/-- In the two-site model with positive Boltzmann factors a and b, the shared-site contribution, its probability a/(a+b) times 1/a, equals half of the deletion average 2/(a+b). -/
theorem shared_site_term_is_half_of_deletion_average (a b : ℝ) (ha : 0 < a) (hb : 0 < b) :
    a / (a + b) * (1 / a) = 1 / 2 * (2 / (a + b)) := by
  field_simp

/-- For hard spheres of diameter d > 0 at packing fraction x > 0, with B₂ = 2πd³/3 and ρ = 6x/(πd³), the first-order term 2B₂ρ equals 8x. -/
theorem hard_sphere_first_order_term_eq_eight_times_packing_fraction (d x : ℝ) (hd : 0 < d) (hx : 0 < x) :
    2 * (2 * π * d ^ 3 / 3) * (6 * x / (π * d ^ 3)) = 8 * x := by
  field_simp
  ring

/-- For the Carnahan–Starling compressibility factor Z at packing fraction x > 0 with x ≠ 1, the excess free energy integrand (Z−1)/x equals (4−2x)/(1−x)³. -/
theorem carnahan_starling_free_energy_integrand_eq (x : ℝ) (hx : 0 < x) (hne : (1 - x) ^ 3 ≠ 0) :
    ((1 + x + x ^ 2 - x ^ 3) / (1 - x) ^ 3 - 1) / x = (4 - 2 * x) / (1 - x) ^ 3 := by
  grind

end ParticleInsertionAndDeletionATwo
